import Mathlib

/-!
# Logarithmic sensitivities of the two-dimensional nucleation rate

Circular islands one layer high nucleate from adatoms on a crystal terrace. The classical steady nucleation rate is taken as given:

J = κ₀ N₀² √(aΔμ/kT) exp((Δμ − W − G* − E)/kT).

Here a is the area per growth unit, N₀ = 1/a the site density, b the step energy per length, Δμ the supersaturation (adatom minus crystal chemical potential), W = 2b√(πa) the edge energy of one unit, G* = πab²/Δμ the nucleation barrier, and κ₀ exp(−E/kT) the attachment coefficient. The parameters a, b, κ₀ and E are independent of temperature.

In the theorems, m is Δμ and q is kT; in the temperature theorem, g is the barrier G* itself (an energy), w is W and v is E. All variables are positive. Each theorem differentiates ln J with the additive terms independent of the varied quantity dropped.
-/

open Real

namespace LogarithmicSensitivitiesOfTheTwoDimensional

/-- At fixed temperature and step energy, Δμ times the Δμ-derivative of ½ ln Δμ + (Δμ − W − G*)/kT, with G* = πab²/Δμ, equals 1/2 + Δμ/kT + G*/kT. This is the slope ∂ln J/∂ln Δμ. -/
theorem log_rate_sensitivity_to_supersaturation (a b m q : ℝ) (ha : 0 < a) (hb : 0 < b) (hm : 0 < m) (hq : 0 < q) :
    m * deriv (fun m ↦ log m / 2 + (m - 2 * b * √(π * a) - π * a * b ^ 2 / m) / q) m = 1 / 2 + m / q + π * a * b ^ 2 / (m * q) := by
  have hder : HasDerivAt (fun m ↦ log m / 2 + (m - 2 * b * √(π * a) - π * a * b ^ 2 / m) / q) _ m :=
    (((hasDerivAt_id' _).log (by positivity)).div_const 2).fun_add ((((hasDerivAt_id' _).sub_const (2 * b * √(π * a))).fun_sub ((hasDerivAt_const _ (π * a * b ^ 2)).fun_div (hasDerivAt_id' _) (by positivity))).div_const q)
  rw [hder.deriv]
  field_simp
  ring

/-- At fixed supersaturation and temperature, b times the b-derivative of (Δμ − W − G*)/kT, with W = 2b√(πa) and G* = πab²/Δμ, equals −2G*/kT − W/kT. This is the slope ∂ln J/∂ln b. -/
theorem log_rate_sensitivity_to_step_energy (a b m q : ℝ) (ha : 0 < a) (hb : 0 < b) (hm : 0 < m) (hq : 0 < q) :
    b * deriv (fun b ↦ (m - 2 * b * √(π * a) - π * a * b ^ 2 / m) / q) b = (-2) * π * a * b ^ 2 / (m * q) - 2 * b * √(π * a) / q := by
  have hder : HasDerivAt (fun b ↦ (m - 2 * b * √(π * a) - π * a * b ^ 2 / m) / q) _ b :=
    (((((hasDerivAt_id' _).const_mul 2).mul_const (√(π * a))).const_sub m).fun_sub ((((hasDerivAt_id' _).fun_pow 2).const_mul (π * a)).div_const m)).div_const q
  rw [hder.deriv]
  ring

/-- With Δμ, W, G* and E fixed, kT times the kT-derivative of −½ ln kT + (Δμ − W − G* − E)/kT equals −1/2 + (G* + W + E − Δμ)/kT. This is the slope ∂ln J/∂ln T at fixed supersaturation. -/
theorem log_rate_sensitivity_to_temperature_at_fixed_supersaturation (m q g w v : ℝ) (hm : 0 < m) (hq : 0 < q) (hg : 0 < g) (hw : 0 < w) (hv : 0 < v) :
    q * deriv (fun q ↦ (-log q) / 2 + (m - w - g - v) / q) q = (-1) / 2 + (g + w + v - m) / q := by
  have hder : HasDerivAt (fun q ↦ (-log q) / 2 + (m - w - g - v) / q) _ q :=
    (((hasDerivAt_id' _).log (by positivity)).fun_neg.div_const 2).fun_add ((hasDerivAt_const _ (m - w - g - v)).fun_div (hasDerivAt_id' _) (by positivity))
  rw [hder.deriv]
  field_simp
  ring

end LogarithmicSensitivitiesOfTheTwoDimensional
